import Mathlib

/-!
# Hydrogen-like atom at its nucleus: cusp coefficient and finite-size level shifts

A spinless, nonrelativistic particle of charge −e is bound to a nucleus of charge Ze, with reduced mass μ, κ = Ze²/(4πε₀) and length a = ħ²/(μκ). The distance from the centre is x.

For a point nucleus, the radial function with principal quantum number n and orbital quantum number l is R = cxˡ(1+γx+…). Its exponential factor contributes −1/(na) to γ, and its Laguerre polynomial contributes −(n−l−1)/((l+1)na).

Inside a uniformly charged nucleus of radius b < a, the potential energy is −κ(3b²−x²)/(2b³) instead of −κ/x, a change δV. In the first-order level shift, each power xˢ in R² brings in the moment Mₛ = ∫₀ᵇ δV·xˢ⁺² dx. The leading shifts are D(2s) = κb²/(20a³) and D(2p) = M₂/(24a⁵), where M₂ = 3κb⁴/140 and 1/(24a⁵) is the 2p value of (dR/dx)² at the origin. The theorems take these expressions as given and verify algebraic steps.
-/

open Real

namespace HydrogenLikeAtomAtItsNucleus

/-- The contributions of the exponential and the Laguerre polynomial to the cusp coefficient γ add up to −1/((l+1)a), which does not depend on the principal quantum number n. -/
theorem cusp_coefficient_independent_of_n (a n l : ℝ) (ha : 0 < a) (hn : 0 < n) (hne : l + 1 ≠ 0) (hne1 : (l + 1) * a ≠ 0) :
    (-(1 + (n - l - 1) / (l + 1))) / (n * a) = (-1) / ((l + 1) * a) := by
  field_simp
  ring

/-- The change in potential energy inside the uniformly charged nucleus, δV/κ = 1/x − (3b²−x²)/(2b³), equals (b−x)²(2b+x)/(2b³x). -/
theorem uniform_sphere_potential_change_factored (x b : ℝ) (hx : 0 < x) (hb : 0 < b) :
    1 / x - (3 * b ^ 2 - x ^ 2) / (2 * b ^ 3) = (b - x) ^ 2 * (2 * b + x) / (2 * b ^ 3 * x) := by
  field_simp
  ring

/-- For a power s > 0, the three fractions that term-by-term integration gives for Mₛ/(κbˢ⁺²) combine into 3/((s+2)(s+3)(s+5)). -/
theorem potential_moment_terms_combined (s : ℝ) (hs : 0 < s) :
    1 / (s + 2) - 3 / (2 * (s + 3)) + 1 / (2 * (s + 5)) = 3 / ((s + 2) * (s + 3) * (s + 5)) := by
  field_simp
  ring

/-- The leading finite-size shift D(2p) equals (b/a)²/56 times the leading shift D(2s), with the common factor κ divided out of both sides. -/
theorem leading_2p_shift_in_terms_of_2s_shift (a b : ℝ) (ha : 0 < a) (hb : 0 < b) :
    3 * b ^ 4 / 140 / (24 * a ^ 5) = (b / a) ^ 2 / 56 * b ^ 2 / (20 * a ^ 3) := by
  ring

end HydrogenLikeAtomAtItsNucleus
